import Mathlib

/-!
# Gas transit through a sampling tube and the inference of its radius and the gas viscosity

An ideal gas of uniform viscosity eta flows through a straight circular tube of radius A and length Ls, from inlet pressure P1 to outlet pressure P2. The flow is steady, laminar and isothermal, without slip at the wall; acceleration and entrance effects are neglected. The distance from the inlet is x.

Radius and viscosity are inferred from measured delays (transit time plus a constant detector lag) and throughputs (pressure times volume flow). The delays give kk = eta/A². The throughputs, divided by P1² − P2², give bb = π·A⁴/(16·eta·Ls).

The factor sl multiplies the value of Ls used in the evaluation, and sp multiplies those of P1 and P2, while the measured delays and throughputs stay fixed. Then kk becomes kk·sp/sl², and bb becomes bb/sp².
-/

open Real

namespace GasTransitThroughASamplingTube

/-- For a squared pressure that falls linearly from P1² at the inlet to P2² at distance Ls, −A²/(16·eta) times its derivative with respect to x equals A²(P1² − P2²)/(16·eta·Ls). This is the product of pressure and mean speed. -/
theorem pressure_times_speed_of_linear_squared_pressure (A eta Ls P1 P2 x : ℝ) (hA : 0 < A) (heta : 0 < eta) (hLs : 0 < Ls) (hP1 : 0 < P1)
    (hP2 : 0 < P2) (hx : 0 < x) :
    (-A ^ 2) / (16 * eta) * deriv (fun x ↦ P1 ^ 2 - (P1 ^ 2 - P2 ^ 2) * x / Ls) x = A ^ 2 * (P1 ^ 2 - P2 ^ 2) / (16 * eta * Ls) := by
  have hder : HasDerivAt (fun x ↦ P1 ^ 2 - (P1 ^ 2 - P2 ^ 2) * x / Ls) _ x :=
    (((hasDerivAt_id' _).const_mul (P1 ^ 2 - P2 ^ 2)).div_const Ls).const_sub (P1 ^ 2)
  rw [hder.deriv]
  ring

/-- When the length value is multiplied by sl and the inlet and outlet pressures by sp, at fixed delay and throughput readings, the inferred squared radius is divided by sl·sp. Both sides give the squared radius divided by the unscaled length. -/
theorem inferred_radius_sq_under_length_and_end_pressure_scaling (kk bb sl sp : ℝ) (hkk : 0 < kk) (hbb : 0 < bb) (hsl : 0 < sl) (hsp : 0 < sp) :
    16 * (kk * sp / sl ^ 2) * (bb / sp ^ 2) * sl / π = 16 * kk * bb / (π * sl * sp) := by
  field_simp

/-- Under the same scaling, at fixed delay and throughput readings, the inferred viscosity is divided by sl³ and does not depend on sp. Both sides give the viscosity divided by the unscaled length. -/
theorem inferred_viscosity_under_length_and_end_pressure_scaling (kk bb sl sp : ℝ) (hkk : 0 < kk) (hbb : 0 < bb) (hsl : 0 < sl) (hsp : 0 < sp) :
    16 * (kk * sp / sl ^ 2) ^ 2 * (bb / sp ^ 2) * sl / π = 16 * kk ^ 2 * bb / (π * sl ^ 3) := by
  field_simp

end GasTransitThroughASamplingTube
